import Mathlib

/-!
# Apparent carrier profile of a two-dimensional electron sheet in C–V profiling

Capacitance–voltage profiling assigns a gated electron sheet the apparent depth x = ep/C, with C the capacitance per area and ep the channel's absolute permittivity. Assume equilibrium, one parabolic subband, a rigid envelope, fixed background charge and the Hartree approximation. Here q is the elementary charge, th the thermal energy k_BT, and Ds the constant density of states per area and energy. Then y = x − ℓ − λ is the apparent depth beyond its degenerate value, with ep/ℓ the electrostatic capacitance per area and λ = ep/(q²·Ds) the quantum-capacitance offset. The sheet density is taken as n = Ds·th·ln(1 + λ/y), and the apparent carrier concentration is −dn/dy.

For the model squared envelope (b/2)u²e⁻ᵘ, u = b(z − t) is the depth z minus the barrier thickness t, scaled by the inverse length b. The fraction of electrons deeper than z is S = (1 + u + u²/2)e⁻ᵘ.
-/

open Real

namespace ApparentCarrierProfileOfATwo

/-- For positive q, ep, th, Ds and y, minus the derivative with respect to y of the sheet density Ds·th·ln(1 + λ/y) equals ep·th/(q²·y·(y + λ)), where λ = ep/(q²·Ds). -/
theorem apparent_concentration_from_sheet_density (q ep th Ds y : ℝ) (hq : 0 < q) (hep : 0 < ep) (hth : 0 < th) (hDs : 0 < Ds) (hy : 0 < y) :
    -deriv (fun y ↦ Ds * th * log (1 + ep / (q ^ 2 * Ds * y))) y = ep * th / (q ^ 2 * y * (y + ep / (q ^ 2 * Ds))) := by
  have hder : HasDerivAt (fun y ↦ Ds * th * log (1 + ep / (q ^ 2 * Ds * y))) _ y :=
    ((((hasDerivAt_const _ ep).fun_div ((hasDerivAt_id' _).const_mul (q ^ 2 * Ds)) (by positivity)).const_add 1).log (by positivity)).const_mul (Ds * th)
  rw [hder.deriv]
  field_simp
  ring

/-- For u > 0, the square of 1 + u + u²/2, the polynomial factor of the fraction S of electrons lying deeper, equals 1 + 2u + 2u² + u³ + u⁴/4. -/
theorem deeper_fraction_polynomial_squared (u : ℝ) (hu : 0 < u) :
    (1 + u + u ^ 2 / 2) ^ 2 = 1 + 2 * u + 2 * u ^ 2 + u ^ 3 + u ^ 4 / 4 := by
  ring

end ApparentCarrierProfileOfATwo
